import Mathlib

/-!
# Kramers–Kronig kernels and the permittivity drop across a flat loss band

A linear, causal dielectric film has relative permittivity k + iε₂ at real frequency, with high-frequency limit ε∞. The Kramers–Kronig relation is k(u) − ε∞ = (2/π) P∫₀^∞ x ε₂(x)/(x² − u²) dx, where P marks the principal value. Here x is the angular frequency integrated over, and u is the angular frequency at which k is evaluated. The loss ε₂ has a constant value p between the band edges a (lower) and b (upper), and this band contributes (p/π) ln[(b² − u²)/(u² − a²)] to k(u) for a < u < b. A second, higher angular frequency in the band is v. Only in kernel_sum_at_mirror_points_about_pole does x mean something else: the distance from the pole, in units of the frequency at which k is evaluated. The theorems are algebraic steps for these kernels and for the band contribution.
-/

open Real

namespace KramersKronigKernelsAndThePermittivity

/-- The terms 1/(x − u) and 1/(x + u), which come from the positive and negative halves of the frequency axis, add up to the kernel 2x/(x² − u²). -/
theorem sum_of_simple_poles_eq_folded_kernel (x u : ℝ) (hx : 0 < x) (hu : 0 < u) (hne : x - u ≠ 0) (hne1 : x ^ 2 - u ^ 2 ≠ 0) :
    1 / (x - u) + 1 / (x + u) = 2 * x / (x ^ 2 - u ^ 2) := by
  field_simp
  ring

/-- With the pole scaled to frequency 1, the values of the kernel y/(y² − 1) at the mirror points y = 1 + x and y = 1 − x add up to 2/(4 − x²). -/
theorem kernel_sum_at_mirror_points_about_pole (x : ℝ) (hx : 0 < x) (hne : x * (2 - x) ≠ 0) (hne1 : 4 - x ^ 2 ≠ 0) :
    (1 + x) / (x * (2 + x)) - (1 - x) / (x * (2 - x)) = 2 / (4 - x ^ 2) := by
  grind

/-- The argument of the logarithm in the flat band's contribution to k(u) − k(v) equals the squared frequency ratio (v/u)² times a factor that contains the band edges a and b. -/
theorem band_log_argument_eq_frequency_ratio_sq_mul_edge_factor (a b u v : ℝ) (ha : 0 < a) (hb : 0 < b) (hu : 0 < u) (hv : 0 < v)
    (hne : (u ^ 2 - a ^ 2) * (b ^ 2 - v ^ 2) ≠ 0)
    (hne1 : (b ^ 2 - v ^ 2) * (1 - a ^ 2 / u ^ 2) ≠ 0) :
    (b ^ 2 - u ^ 2) * (v ^ 2 - a ^ 2) / ((u ^ 2 - a ^ 2) * (b ^ 2 - v ^ 2)) = (v / u) ^ 2 * (b ^ 2 - u ^ 2) * (1 - a ^ 2 / v ^ 2) / ((b ^ 2 - v ^ 2) * (1 - a ^ 2 / u ^ 2)) := by
  field_simp

/-- The difference between 1/(x² − u²) and 1/(x² − v²), the kernels for the two evaluation frequencies without their common factor x, equals −(v² − u²) divided by the product of the two denominators. -/
theorem kernel_difference_over_common_denominator (x u v : ℝ) (hx : 0 < x) (hu : 0 < u) (hv : 0 < v) (hne : x ^ 2 - u ^ 2 ≠ 0)
    (hne1 : x ^ 2 - v ^ 2 ≠ 0) (hne2 : (x ^ 2 - u ^ 2) * (x ^ 2 - v ^ 2) ≠ 0) :
    1 / (x ^ 2 - u ^ 2) - 1 / (x ^ 2 - v ^ 2) = (-(v ^ 2 - u ^ 2)) / ((x ^ 2 - u ^ 2) * (x ^ 2 - v ^ 2)) := by
  field_simp
  ring

end KramersKronigKernelsAndThePermittivity
